import Mathlib

/-!
# Capacitance of a silicon MOS capacitor with patchy oxide charge

A MOS capacitor has an Al₂O₃ film on p-type silicon, with fixed charge that varies from patch to patch. The local flat-band voltage is taken as normally distributed: xr is its deviation from the mean, sv its standard deviation and gx the probability density at xr.

For the silicon, Boltzmann statistics and a neutral bulk are assumed. u is the surface band bending in units of kT/q, positive when the bands bend down, and rq is (n_i/p₀)², with n_i the intrinsic carrier density and p₀ the bulk hole density. The squared dimensionless surface field is F² = e⁻ᵘ + u − 1 + rq (eᵘ − u − 1).

Three capacitances per area appear: ca of the film, cb of the silicon and cd of interface traps. The film is in series with the silicon, and the traps are parallel to the silicon.
-/

open Real

namespace CapacitanceOfASiliconMosCapacitor

/-- The derivative of the normal density of flat-band voltages with respect to its standard deviation sv, at fixed deviation xr, is gx (xr²/sv³ − 1/sv). -/
theorem deriv_flat_band_density_wrt_std_dev (xr sv gx : ℝ) (hsv : 0 < sv)
    (egx : gx = exp ((-xr ^ 2) / (2 * sv ^ 2)) / (sv * √(2 * π))) :
    deriv (fun sv ↦ exp ((-xr ^ 2) / (2 * sv ^ 2)) / (sv * √(2 * π))) sv = gx * (xr ^ 2 / sv ^ 3 - 1 / sv) := by
  subst egx
  have hder : HasDerivAt (fun sv ↦ exp ((-xr ^ 2) / (2 * sv ^ 2)) / (sv * √(2 * π))) _ sv :=
    ((hasDerivAt_const _ (-xr ^ 2)).fun_div (((hasDerivAt_id' _).fun_pow 2).const_mul 2) (by positivity)).exp.fun_div ((hasDerivAt_id' _).mul_const (√(2 * π))) (by positivity)
  rw [hder.deriv]
  field_simp
  ring

/-- The derivative of the squared dimensionless surface field F² with respect to the band bending u is 1 − e⁻ᵘ + rq (eᵘ − 1). -/
theorem deriv_sq_surface_field_wrt_band_bending (u rq : ℝ) (hrq : 0 < rq) :
    deriv (fun u ↦ exp (-u) + u - 1 + rq * (exp u - u - 1)) u = 1 - exp (-u) + rq * (exp u - 1) := by
  have hder : HasDerivAt (fun u ↦ exp (-u) + u - 1 + rq * (exp u - u - 1)) _ u :=
    (((hasDerivAt_id' _).fun_neg.exp.fun_add (hasDerivAt_id' _)).sub_const 1).fun_add ((((hasDerivAt_id' _).exp.fun_sub (hasDerivAt_id' _)).sub_const 1).const_mul rq)
  rw [hder.deriv]
  ring

/-- For the film and the silicon in series, one minus the ratio of total capacitance to film capacitance equals 1/(1 + cb/ca). -/
theorem one_sub_series_capacitance_div_film (ca cb : ℝ) (hca : 0 < ca) (hcb : 0 < cb) :
    1 - ca * cb / (ca + cb) / ca = 1 / (1 + cb / ca) := by
  field_simp
  ring

/-- Let c = (cb + cd)/(ca + cb + cd) be the total capacitance with traps, divided by the film capacitance. Then c/(1 − c) equals the sum of silicon and trap capacitance divided by the film capacitance. -/
theorem silicon_and_trap_capacitance_from_normalized_capacitance (ca cb cd : ℝ) (hca : 0 < ca) (hcb : 0 < cb) (hcd : 0 < cd)
    (hne : 1 - (cb + cd) / (ca + cb + cd) ≠ 0) :
    (cb + cd) / (ca + cb + cd) / (1 - (cb + cd) / (ca + cb + cd)) = (cb + cd) / ca := by
  grind

end CapacitanceOfASiliconMosCapacitor
